import Mathlib

/-!
# Minority-electron flux and collection in a p-type layer

Minority electrons diffuse, drift and recombine in a p-type semiconductor layer, in one dimension and steady state. Injection is low, carriers are nondegenerate, and mobility, lifetime and the force on an electron are uniform. The force points towards +y, where y is position; g is the force divided by 2kT. The field-free diffusion length is ell = √(Dτ), with diffusion coefficient D and lifetime τ. The inverse decay lengths of the excess electron density are rp along the force and rm against it. The exponential that decays against the force is nu = exp(y·rm), the excess density relative to its value at y = 0.

The collection problem concerns an emitter of thickness w. Electrons are generated at its front surface, where none recombine, and the excess density vanishes at the junction edge. The collected fraction is the flux at the junction edge divided by the flux at the front surface.
-/

open Real

namespace MinorityElectronFluxAndCollectionIn

/-- For the excess density nu that decays against the force, the electron flux divided by D, which is 2·g·nu minus the derivative of nu with respect to y, equals −rp·nu. -/
theorem upstream_exponential_flux_eq_neg_downstream_rate_mul_density (y g ell rm nu rp : ℝ) (hy : 0 < y) (hg : 0 < g) (hell : 0 < ell)
    (erm : rm = √(g ^ 2 + 1 / ell ^ 2) + g) (enu : nu = exp (y * rm))
    (erp : rp = √(g ^ 2 + 1 / ell ^ 2) - g) :
    2 * g * nu - deriv (fun y ↦ exp (y * (√(g ^ 2 + 1 / ell ^ 2) + g))) y = (-rp) * nu := by
  subst erp enu erm
  have hder : HasDerivAt (fun y ↦ exp (y * (√(g ^ 2 + 1 / ell ^ 2) + g))) _ y :=
    ((hasDerivAt_id' _).mul_const (√(g ^ 2 + 1 / ell ^ 2) + g)).exp
  rw [hder.deriv]
  ring

/-- With both decay lengths equal to ell, as at zero field, the expression for the collected fraction equals 1/cosh(w/ell). -/
theorem zero_field_collected_fraction_eq_one_div_cosh (ell w : ℝ) (hell : 0 < ell) (hw : 0 < w) :
    (ell + ell) / (ell * exp (w / ell) + ell * exp ((-w) / ell)) = 1 / cosh (w / ell) := by
  simp only [Real.sinh_eq, Real.cosh_eq, Real.tanh_eq_sinh_div_cosh]
  field_simp
  ring

end MinorityElectronFluxAndCollectionIn
